import Mathlib

/-!
# Growth and pore surface of a silica filter cake

A bag filter collects all the silica dust from a gas stream. The dust forms a flat cake with the same void fraction po everywhere, built from solid spheres that touch at points. U is the face velocity (gas volume flow per bag area), at which the dust also moves, cd the dust mass per gas volume, rho the density of the solid, and vf the speed at which the cake surface moves towards the arriving dust.

For the gas flow, the pores are represented by equal round tubes of radius rc, with nt tubes per face area, each longer than the cake thickness by the factor √(5/2). The spheres have diameter d. In the mixture of two sizes, n spheres have diameter d and f spheres have diameter D.
-/

open Real

namespace GrowthAndPoreSurfaceOfA

/-- If the cake surface advances at the speed cd·U/(rho·(1 − po) − cd), the mass that the cake gains per area and time equals the dust mass that meets its moving surface. -/
theorem cake_surface_speed_satisfies_mass_balance (U rho cd po vf : ℝ) (hU : 0 < U) (hrho : 0 < rho) (hcd : 0 < cd) (hpo : 0 < po)
    (hne : rho * (1 - po) - cd ≠ 0) (evf : vf = cd * U / (rho * (1 - po) - cd)) :
    rho * (1 - po) * vf = cd * (U + vf) := by
  subst evf
  field_simp
  ring

/-- Tubes of radius po·d/(3·(1 − po)), in the number per face area that gives the void fraction po, have the wall area 6·(1 − po)/d per cake volume. This is the surface of the spheres per cake volume. -/
theorem tube_wall_area_eq_sphere_surface_per_volume (d po rc nt : ℝ) (hd : 0 < d) (hpo : 0 < po) (hne : 3 * (1 - po) ≠ 0)
    (hne1 : π * rc ^ 2 * √(5 / 2) ≠ 0) (erc : rc = po * d / (3 * (1 - po)))
    (ent : nt = po / (π * rc ^ 2 * √(5 / 2))) :
    nt * 2 * π * rc * √(5 / 2) = 6 * (1 - po) / d := by
  subst ent erc
  field_simp
  ring

/-- For a mixture of spheres of two diameters, the total surface divided by the total solid volume is 6 divided by a mean diameter. This mean is the sum of the cubed diameters over the sum of the squared diameters, taken over all spheres. -/
theorem surface_per_volume_of_two_sphere_sizes (d D n f : ℝ) (hd : 0 < d) (hD : 0 < D) (hn : 0 < n) (hf : 0 < f) :
    π * (n * d ^ 2 + f * D ^ 2) / (π / 6 * (n * d ^ 3 + f * D ^ 3)) = 6 / ((n * d ^ 3 + f * D ^ 3) / (n * d ^ 2 + f * D ^ 2)) := by
  field_simp

end GrowthAndPoreSurfaceOfA
